import Mathlib

/-!
# Power fraction in the even supermode of two coupled waveguides

A quantum-dot mesa and a silicon strip form two coupled waveguides without gain or loss. Each has one forward mode, and the two modes are taken as orthogonal and power-normalised. Their amplitudes A (mesa) and B (silicon) obey dA/dz = i·pa·A + i·kk·B and dB/dz = i·kk·A + i·pb·B. Here pa and pb are the propagation constants of the mesa mode and the silicon mode, and kk > 0 is the coupling coefficient, all real and independent of z. The half-mismatch is d = (pa − pb)/2, and sp = √(d² + kk²) is half the difference between the propagation constants of the two supermodes. In the even supermode A and B have the same sign, with A : B = (sp + d) : kk, and its propagation constant is (pa + pb)/2 + sp.
-/

open Real

namespace PowerFractionInTheEvenSupermode

/-- For the amplitudes sp + d in the mesa and kk in the silicon, the fraction of the power in the mesa is (1 + d/sp)/2. -/
theorem even_supermode_mesa_power_fraction (d kk sp : ℝ) (hkk : 0 < kk) (hne : (sp + d) ^ 2 + kk ^ 2 ≠ 0) (hne1 : sp ≠ 0)
    (esp : sp = √(d ^ 2 + kk ^ 2)) :
    (sp + d) ^ 2 / ((sp + d) ^ 2 + kk ^ 2) = (1 + d / sp) / 2 := by
  subst esp
  grind

/-- The derivative of the even supermode's propagation constant with respect to pa, at fixed pb and kk, is (1 + d/sp)/2 with d and sp written out in pa, pb and kk. This is the expression for the mesa's power fraction. -/
theorem deriv_even_propagation_constant_eq_mesa_fraction (kk pa pb : ℝ) (hkk : 0 < kk) (hpa : 0 < pa) (hpb : 0 < pb)
    (hne : √((pa - pb) ^ 2 / 4 + kk ^ 2) ≠ 0) :
    deriv (fun pa ↦ (pa + pb) / 2 + √((pa - pb) ^ 2 / 4 + kk ^ 2)) pa = (1 + (pa - pb) / 2 / √((pa - pb) ^ 2 / 4 + kk ^ 2)) / 2 := by
  have hder : HasDerivAt (fun pa ↦ (pa + pb) / 2 + √((pa - pb) ^ 2 / 4 + kk ^ 2)) _ pa :=
    (((hasDerivAt_id' _).add_const pb).div_const 2).fun_add ((((((hasDerivAt_id' _).sub_const pb).fun_pow 2).div_const 4).add_const (kk ^ 2)).sqrt (by positivity))
  rw [hder.deriv]
  ring

end PowerFractionInTheEvenSupermode
